import Mathlib

/-!
# Strain and elastic energy from grain growth in a bonded film

A film is bonded to a rigid substrate that fixes its in-plane size. Its grains are columns of square cross-section, with vertical walls through the whole thickness. The film starts free of stress with grain side a, and the grains grow to side d. Each wall has the constant excess width w, its extra volume per unit wall area compared with perfect crystal. No atoms travel between the free top surface and the walls, so lost walls leave an in-plane elastic strain 1/(1 − w·(1/a − 1/d)) − 1, equal in both directions.

The film is linear elastic and isotropic, with biaxial modulus B = E/(1 − ν), where E is Young's modulus and ν Poisson's ratio. With y = 1/a − 1/d, the wall area removed per unit volume is 2·y. To leading order in the strain, the tensile stress is B·w·y and the strain energy per unit volume is B·w²·y².
-/

open Real

namespace StrainAndElasticEnergyFromGrain

/-- At zero excess width, the derivative of the in-plane elastic strain with respect to the excess width is 1/a − 1/d, the initial reciprocal grain side minus the current one. -/
theorem deriv_strain_at_zero_excess_width (d a : ℝ) (hd : 0 < d) (ha : 0 < a) (hne : 1 - 0 * (1 / a - 1 / d) ≠ 0) :
    deriv (fun w ↦ 1 / (1 - w * (1 / a - 1 / d)) - 1) 0 = 1 / a - 1 / d := by
  have hder : HasDerivAt (fun w ↦ 1 / (1 - w * (1 / a - 1 / d)) - 1) _ 0 :=
    ((hasDerivAt_const _ 1).fun_div (((hasDerivAt_id' _).mul_const (1 / a - 1 / d)).const_sub 1) (by positivity)).sub_const 1
  rw [hder.deriv]
  ring

/-- The strain energy gained per unit of wall area removed, as a ratio of derivatives with respect to y, equals the tensile stress B·w·y times the excess width w. -/
theorem strain_energy_per_removed_wall_area_eq_stress_mul_width (B w y : ℝ) (hB : 0 < B) (hw : 0 < w) (hy : 0 < y) (hne : deriv (fun y ↦ 2 * y) y ≠ 0) :
    deriv (fun y ↦ B * w ^ 2 * y ^ 2) y / deriv (fun y ↦ 2 * y) y = B * w * y * w := by
  have hder1 : HasDerivAt (fun y ↦ B * w ^ 2 * y ^ 2) _ y :=
    ((hasDerivAt_id' _).fun_pow 2).const_mul (B * w ^ 2)
  have hder2 : HasDerivAt (fun y ↦ 2 * y) _ y :=
    (hasDerivAt_id' _).const_mul 2
  rw [hder1.deriv, hder2.deriv]
  ring

end StrainAndElasticEnergyFromGrain
